import Mathlib

/-!
# Lorentzian density of states of a d-channel virtual bound state

A spherical, spin-independent scatterer sits in a gas of independent, nonrelativistic electrons. With both spins included, its d channel (l = 2) adds (10/π)·δ₂ states below a given energy, where δ₂ is the d phase shift. Near a resonance, cot δ₂ is taken to be linear in energy, with 0 < δ₂ < π and no bound d level. This gives δ₂ = π/2 + arctan(2(En − Ed)/G).

Here En is the electron energy and Ed the resonance energy, both measured from the host's constant potential. G is the resonance width Γ, defined by d(cot δ₂)/dEn = −2/G at Ed. All three are positive. The symbol lor denotes the Lorentzian (10/π)·(G/2)/((En − Ed)² + G²/4). In the last theorem, x > 0 is the energy in the free-electron host, whose number of states below x is proportional to (√x)³.
-/

open Real

namespace LorentzianDensityOfStatesOfA

/-- The added d density of states, the derivative of the state count (10/π)·(π/2 + arctan(2(En − Ed)/G)) with respect to the energy En, equals the Lorentzian (10/π)·(G/2)/((En − Ed)² + G²/4). -/
theorem added_d_density_of_states_is_lorentzian (G Ed En lor : ℝ) (hG : 0 < G) (hEd : 0 < Ed) (hEn : 0 < En)
    (hne : (En - Ed) ^ 2 + G ^ 2 / 4 ≠ 0)
    (elor : lor = 10 / π * (G / 2) / ((En - Ed) ^ 2 + G ^ 2 / 4)) :
    deriv (fun En ↦ 10 * (π / 2 + arctan (2 * (En - Ed) / G)) / π) En = lor := by
  subst elor
  have hder : HasDerivAt (fun En ↦ 10 * (π / 2 + arctan (2 * (En - Ed) / G)) / π) _ En :=
    ((((((hasDerivAt_id' _).sub_const Ed).const_mul 2).div_const G).arctan.const_add (π / 2)).const_mul 10).div_const π
  rw [hder.deriv]
  field_simp
  ring

/-- At the resonance energy Ed, the Lorentzian density of states equals 20/(πG). -/
theorem lorentzian_at_resonance_energy (G Ed : ℝ) (hG : 0 < G) (hEd : 0 < Ed) (hne : (Ed - Ed) ^ 2 + G ^ 2 / 4 ≠ 0) :
    10 / π * (G / 2) / ((Ed - Ed) ^ 2 + G ^ 2 / 4) = 20 / (π * G) := by
  field_simp
  ring

/-- At the energy Ed + G/2, the Lorentzian density of states equals 10/(πG), half its value at Ed. -/
theorem lorentzian_at_half_width_above_resonance (G Ed : ℝ) (hG : 0 < G) (hEd : 0 < Ed) (hne : (Ed + G / 2 - Ed) ^ 2 + G ^ 2 / 4 ≠ 0) :
    10 / π * (G / 2) / ((Ed + G / 2 - Ed) ^ 2 + G ^ 2 / 4) = 10 / (π * G) := by
  field_simp
  ring

/-- At the energy Ed − G/2, the Lorentzian density of states equals 10/(πG), half its value at Ed. -/
theorem lorentzian_at_half_width_below_resonance (G Ed : ℝ) (hG : 0 < G) (hEd : 0 < Ed) (hne : (Ed - G / 2 - Ed) ^ 2 + G ^ 2 / 4 ≠ 0) :
    10 / π * (G / 2) / ((Ed - G / 2 - Ed) ^ 2 + G ^ 2 / 4) = 10 / (π * G) := by
  field_simp
  ring

/-- For a state count proportional to (√x)³, as for free electrons, the density of states at energy x divided by the number of states below x equals 3/(2x). -/
theorem free_electron_state_count_log_derivative (x : ℝ) (hx : 0 < x) :
    deriv (fun x ↦ (√x) ^ 3) x / (√x) ^ 3 = 3 / (2 * x) := by
  have hder : HasDerivAt (fun x ↦ (√x) ^ 3) _ x :=
    ((hasDerivAt_id' _).sqrt (by positivity)).fun_pow 3
  rw [hder.deriv]
  grind

end LorentzianDensityOfStatesOfA
